# The permanent of a 2 × 2 unitary vanishes exactly when every entry has squared modulus 1/2: Hong–Ou–Mandel bunching

Suppose two identical photons meet at a balanced beam splitter, one in each input, and we add probabilities as if the photons could be told apart. We then predict one photon in each output half of the time, whereas perfectly overlapping photons never leave that way. If we correct only this coincidence term and keep the distinguishable-particle values for the other outcomes, the probabilities add up to 1/2 instead of 1.

Both errors are repaired by one identity. Let $U_{ip}$ be the amplitude for a single particle to go from input $p$ to output $i$, with ports numbered 0 and 1, and let $\operatorname{perm}U=U_{00}U_{11}+U_{01}U_{10}$. For every unitary $2\times2$ matrix $U$,

$$|\operatorname{perm}U|^2+2|U_{00}U_{01}|^2+2|U_{10}U_{11}|^2=1 .$$

The first term is the probability of a coincidence, one boson in each output. The other two are the probabilities of bunching, both bosons in output 0 or both in output 1. The coincidence term vanishes exactly when all four $|U_{ip}|^2$ equal 1/2.

## The two-boson wavefunction

```lean
import Mathlib

open Matrix

namespace TwoBosonPermanent

noncomputable section

variable {n : Type*} [Fintype n] [DecidableEq n]
```

The file loads the library Mathlib and fixes a finite set `n` of modes. It serves as the index set for both inputs and outputs, so a network is a square matrix.

```lean
/-- Symmetrised output wavefunction of two identical bosons that enter a linear network `U` through
two different ports `p` and `q`, evaluated at the output modes `i` and `j`. -/
def pairAmplitude {n : Type*} (U : Matrix n n ℂ) (p q i j : n) : ℂ :=
  (U i p * U j q + U j p * U i q) / ((Real.sqrt 2 : ℝ) : ℂ)
```

A `def` introduces a named quantity. `Matrix n n ℂ` is the type of complex matrices with rows and columns labelled by modes, and `U i p` is $U_{ip}$: the row is the output, the column the input. The definition reads

$$\psi_{pq}(i,j)=\frac{U_{ip}U_{jq}+U_{jp}U_{iq}}{\sqrt2}.$$

For $p\neq q$ this is the symmetrised wavefunction of two non-interacting bosons, and the symmetrisation is where Bose statistics enters: it is postulated here, not derived from a field theory. The particles are taken to agree in every other respect, such as polarisation, frequency and arrival time.

```lean
/-- Probability that two bosons entering a two-mode network through different ports
leave it through different ports. -/
def coincidenceProb (U : Matrix (Fin 2) (Fin 2) ℂ) : ℝ :=
  ‖pairAmplitude U 0 1 0 1‖ ^ 2 + ‖pairAmplitude U 0 1 1 0‖ ^ 2
```

`Fin 2` is the set $\{0,1\}$. The bosons enter through ports 0 and 1. Since $\psi$ is a function of ordered pairs, "one in each output" covers both $(0,1)$ and $(1,0)$, and the coincidence probability is $|\psi_{01}(0,1)|^2+|\psi_{01}(1,0)|^2$. The double bars `‖ ‖` denote the modulus.

```lean
/-- Probability that two bosons entering a two-mode network through different ports
both leave it through port `i`. -/
def bunchingProb (U : Matrix (Fin 2) (Fin 2) ℂ) (i : Fin 2) : ℝ :=
  ‖pairAmplitude U 0 1 i i‖ ^ 2
```

Both bosons in output $i$ correspond to the single ordered pair $(i,i)$, so the bunching probability is $|\psi_{01}(i,i)|^2$.

## Orthonormal columns

```lean
/-- A complex number times its conjugate is its squared modulus. -/
lemma star_mul_norm (z : ℂ) : star z * z = ((‖z‖ ^ 2 : ℝ) : ℂ) := by
  rw [Complex.star_def, mul_comm, Complex.mul_conj, Complex.normSq_eq_norm_sq]
```

A `lemma` is a proved statement: the claim stands before `:=`, the proof after it. This one says $\bar z z=|z|^2$. The notation `((‖z‖ ^ 2 : ℝ) : ℂ)` means a real number regarded as a complex one, a distinction that Lean keeps explicit.

```lean
/-- The squared modulus of the pair wavefunction is half that of the sum of the two
exchange paths. -/
lemma norm_sq_pair {n : Type*} (U : Matrix n n ℂ) (p q i j : n) :
    ‖pairAmplitude U p q i j‖ ^ 2 = ‖U i p * U j q + U j p * U i q‖ ^ 2 / 2 := by
  rw [pairAmplitude, norm_div, div_pow, Complex.norm_real, Real.norm_eq_abs, sq_abs,
    Real.sq_sqrt (by norm_num)]
```

Squaring the modulus turns the factor $1/\sqrt2$ into $1/2$:

$$|\psi_{pq}(i,j)|^2=\tfrac12\,|U_{ip}U_{jq}+U_{jp}U_{iq}|^2 .$$

```lean
/-- The columns of a unitary matrix are orthonormal. -/
lemma gram {U : Matrix n n ℂ} (hU : U ∈ unitaryGroup n ℂ) (a b : n) :
    ∑ i, star (U i a) * U i b = if a = b then 1 else 0 := by
  have h := congrFun (congrFun (mem_unitaryGroup_iff'.mp hU) a) b
  simpa only [Matrix.mul_apply, Matrix.star_apply, Matrix.one_apply] using h
```

The hypothesis `hU : U ∈ unitaryGroup n ℂ` says that $U$ is unitary, which physically means that no particle is lost or absorbed. Reading the entry $(a,b)$ of $U^\dagger U=1$ gives

$$\sum_i\overline{U_{ia}}\,U_{ib}=\delta_{ab}.$$

The expression `if a = b then 1 else 0` is the Kronecker delta.

```lean
/-- A single particle entering port `a` of a unitary network leaves through some port with total
probability one. -/
lemma column_norm {U : Matrix n n ℂ} (hU : U ∈ unitaryGroup n ℂ) (a : n) :
    ∑ i, ‖U i a‖ ^ 2 = 1 := by
  have h := gram hU a a
  simp only [star_mul_norm, if_true] at h
  rw [← Complex.ofReal_sum] at h
  exact Complex.ofReal_injective (h.trans Complex.ofReal_one.symm)
```

Setting $b=a$ gives $\sum_i|U_{ia}|^2=1$: a single particle entering port $a$ leaves somewhere. The last line of the proof passes from an equation between complex numbers to the same equation between real ones.

## Normalisation for any number of modes

```lean
/-- In a unitary network with any number of modes, the output probabilities of two identical bosons
that enter through different ports sum to one. -/
theorem pair_normalised {U : Matrix n n ℂ} (hU : U ∈ unitaryGroup n ℂ) {p q : n}
    (hpq : p ≠ q) : ∑ i, ∑ j, ‖pairAmplitude U p q i j‖ ^ 2 = 1 := by
  -- direct and exchange contributions to each probability
  have key : ∀ i j, ((‖pairAmplitude U p q i j‖ ^ 2 : ℝ) : ℂ) = (1 / 2 : ℂ) *
      ((star (U i p) * U i p) * (star (U j q) * U j q)
      + (star (U i p) * U i q) * (star (U j q) * U j p)
      + (star (U i q) * U i p) * (star (U j p) * U j q)
      + (star (U i q) * U i q) * (star (U j p) * U j p)) := by
    intro i j
    rw [norm_sq_pair, Complex.ofReal_div, ← star_mul_norm]
    simp only [star_add, star_mul']
    push_cast
    ring
  -- the double sum factorises into overlaps of columns
  have split : ∑ i, ∑ j, (1 / 2 : ℂ) *
      ((star (U i p) * U i p) * (star (U j q) * U j q)
      + (star (U i p) * U i q) * (star (U j q) * U j p)
      + (star (U i q) * U i p) * (star (U j p) * U j q)
      + (star (U i q) * U i q) * (star (U j p) * U j p)) = (1 / 2 : ℂ) *
      ((∑ i, star (U i p) * U i p) * (∑ j, star (U j q) * U j q)
      + (∑ i, star (U i p) * U i q) * (∑ j, star (U j q) * U j p)
      + (∑ i, star (U i q) * U i p) * (∑ j, star (U j p) * U j q)
      + (∑ i, star (U i q) * U i q) * (∑ j, star (U j p) * U j p)) := by
    simp only [Finset.sum_mul_sum, ← Finset.sum_add_distrib]
    simp only [Finset.mul_sum]
  apply Complex.ofReal_injective
  simp only [Complex.ofReal_sum, key, Complex.ofReal_one]
  rw [split]
  simp only [gram hU]
  norm_num [hpq, hpq.symm]
```

The theorem states that for a unitary $U$ and two different input ports $p\neq q$,

$$\sum_{i,j}|\psi_{pq}(i,j)|^2=1 .$$

To derive it, write the squared modulus as conjugate times number and multiply out:

$$\begin{aligned}|\psi_{pq}(i,j)|^2=\tfrac12\big[&(\overline{U_{ip}}U_{ip})(\overline{U_{jq}}U_{jq})+(\overline{U_{ip}}U_{iq})(\overline{U_{jq}}U_{jp})\\&+(\overline{U_{iq}}U_{ip})(\overline{U_{jp}}U_{jq})+(\overline{U_{iq}}U_{iq})(\overline{U_{jp}}U_{jp})\big].\end{aligned}$$

Each term is a factor depending on $i$ times a factor depending on $j$, so the double sum splits into products of column overlaps. By orthonormality these are

$$\tfrac12\,[\,1\cdot1+0\cdot0+0\cdot0+1\cdot1\,]=1 .$$

The Lean proof has the same two stages. The intermediate claim `key` is the expansion, checked by the algebra tactic `ring`, and `split` is the factorisation of the double sum. Then `gram` replaces each overlap by its delta, and `norm_num` evaluates the result using $p\neq q$. That hypothesis matters: for $p=q$ the factor $1/\sqrt2$ would be the wrong normalisation, and the sum would be 2.

## Coincidence and bunching in two modes

```lean
/-- The permanent of a two-by-two matrix is the sum of its two exchange paths. -/
lemma permanent_two (U : Matrix (Fin 2) (Fin 2) ℂ) :
    U.permanent = U 0 0 * U 1 1 + U 0 1 * U 1 0 := by
  have h : (Finset.univ : Finset (Equiv.Perm (Fin 2))) = {1, Equiv.swap 0 1} := by decide
  rw [Matrix.permanent, h, Finset.sum_pair (by decide)]
  simp only [Fin.prod_univ_two, Equiv.Perm.one_apply, Equiv.swap_apply_left,
    Equiv.swap_apply_right]
  ring
```

Mathlib defines the permanent as a sum over permutations, like the determinant but without signs. For two modes there are only the identity and the swap, and `decide` confirms that list by enumeration. The identity contributes $U_{00}U_{11}$ and the swap $U_{10}U_{01}$.

```lean
/-- The coincidence probability of two bosons is the squared modulus of the permanent. -/
theorem coincidence_eq_permanent (U : Matrix (Fin 2) (Fin 2) ℂ) :
    coincidenceProb U = ‖U.permanent‖ ^ 2 := by
  have h1 : U 0 0 * U 1 1 + U 1 0 * U 0 1 = U.permanent := by rw [permanent_two]; ring
  have h2 : U 1 0 * U 0 1 + U 0 0 * U 1 1 = U.permanent := by rw [permanent_two]; ring
  rw [coincidenceProb, norm_sq_pair, norm_sq_pair, h1, h2]
  ring
```

With $p=0$ and $q=1$, the definition gives

$$\psi_{01}(0,1)=\psi_{01}(1,0)=\frac{U_{00}U_{11}+U_{10}U_{01}}{\sqrt2}=\frac{\operatorname{perm}U}{\sqrt2}.$$

Each ordered pair contributes $|\operatorname{perm}U|^2/2$, so the coincidence probability is $|\operatorname{perm}U|^2$. In the proof, `h1` and `h2` identify the two numerators with the permanent. There is no hypothesis `hU` because the equality is pure algebra and holds for every $2\times2$ matrix.

```lean
/-- The probability that both bosons leave through port `i` is twice the product of the two
single-particle probabilities for that port. -/
theorem bunching_eq (U : Matrix (Fin 2) (Fin 2) ℂ) (i : Fin 2) :
    bunchingProb U i = 2 * ‖U i 0 * U i 1‖ ^ 2 := by
  have h2 : ‖(2 : ℂ)‖ = 2 := by norm_num
  rw [bunchingProb, norm_sq_pair, ← two_mul, norm_mul (2 : ℂ), h2]
  ring
```

For equal outputs the two paths coincide and their amplitudes add:

$$\psi_{01}(i,i)=\frac{2U_{i0}U_{i1}}{\sqrt2},\qquad |\psi_{01}(i,i)|^2=2|U_{i0}U_{i1}|^2 .$$

Distinguishable particles would give $|U_{i0}U_{i1}|^2$, so Bose statistics doubles the bunching probability.

```lean
/-- Sum rule for two bosons on a two-mode unitary network: the coincidence term and the two
bunching terms add up to one. -/
theorem permanent_sum_rule {U : Matrix (Fin 2) (Fin 2) ℂ} (hU : U ∈ unitaryGroup (Fin 2) ℂ) :
    ‖U.permanent‖ ^ 2 + 2 * ‖U 0 0 * U 0 1‖ ^ 2 + 2 * ‖U 1 0 * U 1 1‖ ^ 2 = 1 := by
  have h := pair_normalised hU (p := 0) (q := 1) (by decide)
  simp only [Fin.sum_univ_two] at h
  have c := coincidence_eq_permanent U
  have b0 := bunching_eq U 0
  have b1 := bunching_eq U 1
  unfold coincidenceProb at c
  unfold bunchingProb at b0 b1
  linarith
```

This is the sum rule. For two modes, normalisation reads

$$|\psi_{01}(0,0)|^2+|\psi_{01}(0,1)|^2+|\psi_{01}(1,0)|^2+|\psi_{01}(1,1)|^2=1 .$$

The middle two terms together are $|\operatorname{perm}U|^2$, and the outer two are $2|U_{00}U_{01}|^2$ and $2|U_{10}U_{11}|^2$. The proof collects these facts as `h`, `c`, `b0` and `b1`, and `linarith`, which handles linear arithmetic, combines them. A simulation of two indistinguishable, non-interacting photons, one in each input of a lossless two-mode network, can be checked against this identity.

## When the permanent vanishes

```lean
/-- All single-particle probabilities of a two-mode unitary network are fixed by one of them. -/
lemma moduli {U : Matrix (Fin 2) (Fin 2) ℂ} (hU : U ∈ unitaryGroup (Fin 2) ℂ) :
    ‖U 0 1‖ ^ 2 = 1 - ‖U 0 0‖ ^ 2 ∧ ‖U 1 0‖ ^ 2 = 1 - ‖U 0 0‖ ^ 2 ∧
      ‖U 1 1‖ ^ 2 = ‖U 0 0‖ ^ 2 := by
  have hS : star U ∈ unitaryGroup (Fin 2) ℂ :=
    mem_unitaryGroup_iff'.mpr (by rw [star_star]; exact mem_unitaryGroup_iff.mp hU)
  have c0 := column_norm hU 0
  have c1 := column_norm hU 1
  have r0 := column_norm hS 0
  simp only [Fin.sum_univ_two, Matrix.star_apply, norm_star] at c0 c1 r0
  refine ⟨?_, ?_, ?_⟩ <;> linarith
```

Let $t=|U_{00}|^2$. Column 0 has unit norm, so $|U_{10}|^2=1-t$. Row 0 has unit norm, so $|U_{01}|^2=1-t$. Column 1 has unit norm, so $|U_{11}|^2=1-(1-t)=t$. The symbol `∧` means "and". For the row, the proof notes that $U^\dagger$, written `star U`, is also unitary, and applies `column_norm` to it.

```lean
/-- The squared modulus of the permanent of a two-mode unitary network is the square of the
difference between the probabilities `‖U 0 0‖ ^ 2` and `1 - ‖U 0 0‖ ^ 2`. -/
theorem permanent_sq {U : Matrix (Fin 2) (Fin 2) ℂ} (hU : U ∈ unitaryGroup (Fin 2) ℂ) :
    ‖U.permanent‖ ^ 2 = (2 * ‖U 0 0‖ ^ 2 - 1) ^ 2 := by
  obtain ⟨m01, m10, m11⟩ := moduli hU
  have h := permanent_sum_rule hU
  simp only [norm_mul, mul_pow, m01, m10, m11] at h
  linear_combination h
```

Inserting these values into the sum rule gives $|U_{00}U_{01}|^2=t(1-t)$ and $|U_{10}U_{11}|^2=(1-t)t$. Therefore

$$|\operatorname{perm}U|^2=1-4t(1-t)=(2t-1)^2 .$$

The line with `simp only` makes the substitution, and `linear_combination h` verifies the remaining algebra. The coincidence probability thus depends on a single splitting probability, and the phases of $U$ have no further influence.

```lean
/-- Hong-Ou-Mandel condition: the permanent of a two-mode unitary network vanishes exactly
when all its entries have squared modulus one half. -/
theorem hong_ou_mandel {U : Matrix (Fin 2) (Fin 2) ℂ} (hU : U ∈ unitaryGroup (Fin 2) ℂ) :
    U.permanent = 0 ↔ ∀ i j, ‖U i j‖ ^ 2 = 1 / 2 := by
  have s := permanent_sq hU
  constructor
  · intro h
    obtain ⟨m01, m10, m11⟩ := moduli hU
    rw [h, norm_zero] at s
    have t : 2 * ‖U 0 0‖ ^ 2 - 1 = 0 := (pow_eq_zero_iff two_ne_zero).mp (by linarith)
    simp only [Fin.forall_fin_two]
    refine ⟨⟨?_, ?_⟩, ⟨?_, ?_⟩⟩ <;> linarith
  · intro h
    exact norm_eq_zero.mp ((pow_eq_zero_iff two_ne_zero).mp (by rw [s, h 0 0]; norm_num))
```

The symbol `↔` means "if and only if", and `∀ i j` means "for all $i$ and $j$". The tactic `constructor` separates the two directions.

If $\operatorname{perm}U=0$, then $(2t-1)^2=0$, so $t=1/2$. The other squared moduli are $t$ or $1-t$, and all four equal 1/2. Conversely, if all squared moduli are 1/2, then in particular $t=1/2$, so $|\operatorname{perm}U|^2=0$ and the permanent itself is zero.

Together with `coincidence_eq_permanent`, this says that two identical bosons entering different ports never leave separately precisely when the splitter is balanced. Each bunching probability is then $2\cdot\tfrac12\cdot\tfrac12=\tfrac12$. The experiment that gave the effect its name records a dip in coincidences as the delay between two photons is varied. The model has no delay variable and describes the bottom of that dip, where the photons overlap completely.

## Distinguishable particles

```lean
/-- In a two-mode unitary network, the coincidence probability of two distinguishable particles, in
which the two paths add without interference, is the mean of one and the bosonic coincidence
probability. -/
theorem distinguishable_coincidence {U : Matrix (Fin 2) (Fin 2) ℂ}
    (hU : U ∈ unitaryGroup (Fin 2) ℂ) :
    ‖U 0 0 * U 1 1‖ ^ 2 + ‖U 0 1 * U 1 0‖ ^ 2 = (1 + coincidenceProb U) / 2 := by
  obtain ⟨m01, m10, m11⟩ := moduli hU
  rw [coincidence_eq_permanent, permanent_sq hU]
  simp only [norm_mul, mul_pow, m01, m10, m11]
  ring

end

end TwoBosonPermanent
```

If the particles can be told apart, the two ways of producing a coincidence do not interfere, and their probabilities add. The left-hand side of the theorem is that sum. With $t$ as before,

$$|U_{00}U_{11}|^2+|U_{01}U_{10}|^2=t^2+(1-t)^2=\frac{1+(2t-1)^2}{2}=\frac{1+|\operatorname{perm}U|^2}{2}.$$

The proof substitutes the moduli and leaves the polynomial identity to `ring`. At a balanced splitter the formula gives 1/2 for distinguishable particles, against 0 for identical bosons. At $t=0$ or $t=1$ each particle has only one possible exit, and both probabilities equal 1.

```lean
#print axioms TwoBosonPermanent.hong_ou_mandel
#print axioms TwoBosonPermanent.distinguishable_coincidence
```

```
'TwoBosonPermanent.hong_ou_mandel' depends on axioms: [propext, Classical.choice, Quot.sound]
'TwoBosonPermanent.distinguishable_coincidence' depends on axioms: [propext, Classical.choice, Quot.sound]
```
